import Mathlib

/-!
# Electro-optic response and piezoelectric strain in a zinc-blende crystal

A zinc-blende crystal with cubic axes x, y, z is in a low-frequency field along z, called Ez or E0, and is probed by light. With the ions fixed, the second-order polarisation along x, divided by ε₀, is 2d(Ey·Ez + Ez·Ey), where d is the second-harmonic coefficient and Ey the optical field.

A bar of width L, centred at x = 0, has the displacement dp1·E0·sin(kx)/(k·cos(kL/2)) along y. Here k is the acoustic shear wavenumber and dp1 the piezoelectric strain coefficient d₁₄.

For slow changes, the energy density is a given function of the shear strain s1 = 2S_xy, E0 and J1 = ε₀⟨AxAy⟩, the cycle average for optical field components Ax, Ay. In it, n is the refractive index, c1 the stiffness c₄₄, e1 the piezoelectric stress coefficient e₁₄, p1 the photoelastic coefficient p₄₄, rS1 the Pockels coefficient at constant strain, and q1 is ε₀ times the low-frequency susceptibility at constant strain.
-/

open Real

namespace ElectroOpticResponseAndPiezoelectricStrain

/-- The derivative of the second-order polarisation along x, divided by ε₀, with respect to the optical field Ey is 4d·Ez. -/
theorem electronic_susceptibility_change_eq_four_d_mul_field (d Ey Ez : ℝ) (hd : 0 < d) (hEy : 0 < Ey) (hEz : 0 < Ez) :
    deriv (fun Ey ↦ 2 * d * (Ey * Ez + Ez * Ey)) Ey = 4 * d * Ez := by
  have hder : HasDerivAt (fun Ey ↦ 2 * d * (Ey * Ez + Ez * Ey)) _ Ey :=
    (((hasDerivAt_id' _).mul_const Ez).fun_add ((hasDerivAt_id' _).const_mul Ez)).const_mul (2 * d)
  rw [hder.deriv]
  ring

/-- Away from the resonances, where cos(kL/2) = 0, the given displacement has at the face x = L/2 a shear strain equal to the piezoelectric strain dp1·E0. -/
theorem strain_at_face_eq_piezoelectric_strain (k L E0 dp1 : ℝ) (hk : 0 < k) (hL : 0 < L) (hE0 : 0 < E0) (hdp1 : 0 < dp1)
    (hne : k * cos (k * L / 2) ≠ 0) :
    deriv (fun x ↦ dp1 * E0 * sin (k * x) / (k * cos (k * L / 2))) (L / 2) = dp1 * E0 := by
  have hder : HasDerivAt (fun x ↦ dp1 * E0 * sin (k * x) / (k * cos (k * L / 2))) _ (L / 2) :=
    (((hasDerivAt_id' _).const_mul k).sin.const_mul (dp1 * E0)).div_const (k * cos (k * L / 2))
  rw [hder.deriv]
  grind

/-- The derivative of the energy density with respect to the shear strain, at fixed E0 and J1, vanishes at the strain smin = (e1·E0 − n⁴·p1·J1)/c1. -/
theorem energy_density_stationary_at_strain (n E0 J1 c1 e1 p1 q1 rS1 smin : ℝ) (hn : 0 < n) (hE0 : 0 < E0) (hJ1 : 0 < J1)
    (hc1 : 0 < c1) (he1 : 0 < e1) (hp1 : 0 < p1) (hq1 : 0 < q1) (hrS1 : 0 < rS1)
    (esmin : smin = (e1 * E0 - n ^ 4 * p1 * J1) / c1) :
    deriv (fun s1 ↦ c1 * s1 ^ 2 / 2 - e1 * s1 * E0 - q1 * E0 ^ 2 / 2 + n ^ 4 * J1 * (rS1 * E0 + p1 * s1)) smin = 0 := by
  subst esmin
  have hder : HasDerivAt (fun s1 ↦ c1 * s1 ^ 2 / 2 - e1 * s1 * E0 - q1 * E0 ^ 2 / 2 + n ^ 4 * J1 * (rS1 * E0 + p1 * s1)) _ ((e1 * E0 - n ^ 4 * p1 * J1) / c1) :=
    ((((((hasDerivAt_id' _).fun_pow 2).const_mul c1).div_const 2).fun_sub (((hasDerivAt_id' _).const_mul e1).mul_const E0)).sub_const (q1 * E0 ^ 2 / 2)).fun_add ((((hasDerivAt_id' _).const_mul p1).const_add (rS1 * E0)).const_mul (n ^ 4 * J1))
  rw [hder.deriv]
  grind

end ElectroOpticResponseAndPiezoelectricStrain
